import Mathlib

/-!
# Capture of diffusing defects at a wafer surface

Defects in a wafer of thickness W diffuse without drift, with constant diffusivity D and bulk lifetime ts; Ls = √(D·ts) is the diffusion length. The front face captures with velocity v; the back face absorbs perfectly. Set k = v·Ls/D and b = W/Ls. With z the depth in units of Ls, these steady profiles are taken as given. The front face captures the fraction p(z) = sinh(b−z)/den of defects generated at z, where den = sinh(b) + cosh(b)/k. Between that face and a plane source at scaled depth x, the concentration, in units of source strength times Ls/D, is c(z) = (sinh(z) + cosh(z)/k)·sinh(b−x)/den. Further, px = p(x), Gs is a uniform generation rate, and sw is a source layer's half-width divided by Ls. In the last theorem, z is the unscaled depth of the layer's centre.
-/

open Real

namespace CaptureOfDiffusingDefectsAtA

/-- The captured fraction p satisfies p′(0) = k·(p(0) − 1) at the front face. -/
theorem capture_fraction_front_boundary_condition (k b : ℝ) (hk : 0 < k) (hb : 0 < b) :
    deriv (fun z ↦ sinh (b - z) / (sinh b + cosh b / k)) 0 = k * (sinh (b - 0) / (sinh b + cosh b / k) - 1) := by
  have hder : HasDerivAt (fun z ↦ sinh (b - z) / (sinh b + cosh b / k)) _ 0 :=
    ((hasDerivAt_id' _).const_sub b).sinh.div_const (sinh b + cosh b / k)
  rw [hder.deriv]
  field_simp
  ring

/-- The captured fraction p is zero at the absorbing back face, z = b. -/
theorem capture_fraction_vanishes_at_back_face (k b : ℝ) (hk : 0 < k) (hb : 0 < b) :
    sinh (b - b) / (sinh b + cosh b / k) = 0 := by
  norm_num

/-- The concentration in front of a plane source satisfies the capture condition c′(0) = k·c(0) at the front face. -/
theorem plane_source_concentration_front_boundary_condition (x k b : ℝ) (hx : 0 < x) (hk : 0 < k) (hb : 0 < b) :
    deriv (fun z ↦ (sinh z + cosh z / k) * sinh (b - x) / (sinh b + cosh b / k)) 0 = k * ((sinh 0 + cosh 0 / k) * sinh (b - x) / (sinh b + cosh b / k)) := by
  have hder : HasDerivAt (fun z ↦ (sinh z + cosh z / k) * sinh (b - x) / (sinh b + cosh b / k)) _ 0 :=
    (((hasDerivAt_id' _).sinh.fun_add ((hasDerivAt_id' _).cosh.div_const k)).mul_const (sinh (b - x))).div_const (sinh b + cosh b / k)
  rw [hder.deriv]
  simp only [Real.sinh_eq, Real.cosh_eq, Real.tanh_eq_sinh_div_cosh]
  field_simp
  ring

/-- The scaled flux c′(0) into the front face from a plane source at depth x equals the captured fraction p(x). -/
theorem plane_source_surface_flux_eq_capture_fraction (x k b den px : ℝ) (hx : 0 < x) (hk : 0 < k) (hb : 0 < b)
    (eden : den = sinh b + cosh b / k) (epx : px = sinh (b - x) / den) :
    deriv (fun z ↦ (sinh z + cosh z / k) * sinh (b - x) / (sinh b + cosh b / k)) 0 = px := by
  subst epx eden
  have hder : HasDerivAt (fun z ↦ (sinh z + cosh z / k) * sinh (b - x) / (sinh b + cosh b / k)) _ 0 :=
    (((hasDerivAt_id' _).sinh.fun_add ((hasDerivAt_id' _).cosh.div_const k)).mul_const (sinh (b - x))).div_const (sinh b + cosh b / k)
  rw [hder.deriv]
  norm_num

/-- The expression (exp(−x) − q·exp(x))/(1 − q + (1 + q)/k), which is p(x) written with q = exp(−2b), equals exp(−x)·k/(1 + k) when q is set to its thick-wafer value 0. -/
theorem thick_wafer_capture_fraction (x k : ℝ) (hx : 0 < x) (hk : 0 < k) (hne : 1 - 0 + (1 + 0) / k ≠ 0) :
    (exp (-x) - 0 * exp x) / (1 - 0 + (1 + 0) / k) = exp (-x) * k / (1 + k) := by
  field_simp
  ring

/-- The concentration Gs·ts·(1 − exp(−depth/Ls)) for uniform generation in a half-space is zero at the perfectly absorbing surface. -/
theorem uniform_generation_concentration_vanishes_at_surface (Ls ts Gs : ℝ) (hLs : 0 < Ls) (hts : 0 < ts) (hGs : 0 < Gs) :
    Gs * ts * (1 - exp ((-0) / Ls)) = 0 := by
  norm_num

/-- For a source layer centred at depth z in a thick wafer, the logarithm of the captured fraction k/(1 + k)·(sinh(sw)/sw)·exp(−z/Ls) has slope −1/Ls with respect to z, whatever the positive values of sw and k. -/
theorem log_capture_fraction_slope_eq_neg_inv_diffusion_length (z sw k Ls : ℝ) (hz : 0 < z) (hsw : 0 < sw) (hk : 0 < k) (hLs : 0 < Ls) :
    deriv (fun z ↦ log (k / (1 + k) * sinh sw / sw * exp ((-z) / Ls))) z = (-1) / Ls := by
  have hder : HasDerivAt (fun z ↦ log (k / (1 + k) * sinh sw / sw * exp ((-z) / Ls))) _ z :=
    (((hasDerivAt_id' _).fun_neg.div_const Ls).exp.const_mul (k / (1 + k) * sinh sw / sw)).log (by positivity)
  rw [hder.deriv]
  field_simp

end CaptureOfDiffusingDefectsAtA
